import Mathlib

/-!
# Polarisation-induced bending of an ionic A–B–A bridge

Two unpolarisable point charges qq > 0 lie at fixed distance rr from a central ion, subtending the angle th. Their pair interactions with the centre are constant and omitted; units are Gaussian. The central ion, of polarisability al, carries a dipole with components px and pz (z along the bisector, towards the charges), costing (px² + pz²)/(2·al). The dipole has a fixed spherical profile, whose fraction gg inside radius rr damps the charges' field to −2·gg·qq·cos(th/2)/rr² along z. The induced dipole, al times this field, minimises the energy. The bridge energy is then E₀·f(s), with E₀ = qq²/(2·rr), s = sin(th/2), f(s) = 1/s − λ(1 − s²)/2 and λ = 8·al·gg²/rr³. The variable ph is one outer ion's angle from the z axis, and xx is the cube root of λ.
-/

open Real

namespace PolarisationInducedBendingOfAnIonic

/-- The derivative of the Coulomb energy qq²/(2·rr·sin(th/2)) of the outer ions with respect to the angle th is −qq²·cos(th/2)/(4·rr·sin²(th/2)). -/
theorem coulomb_energy_angle_derivative (rr qq th : ℝ) (hrr : 0 < rr) (hqq : 0 < qq) (hth : 0 < th)
    (hne : 2 * rr * sin (th / 2) ≠ 0) (hne1 : 4 * rr * (sin (th / 2)) ^ 2 ≠ 0) :
    deriv (fun th ↦ qq ^ 2 / (2 * rr * sin (th / 2))) th = (-qq ^ 2) * cos (th / 2) / (4 * rr * (sin (th / 2)) ^ 2) := by
  have hder : HasDerivAt (fun th ↦ qq ^ 2 / (2 * rr * sin (th / 2))) _ th :=
    (hasDerivAt_const _ (qq ^ 2)).fun_div (((hasDerivAt_id' _).div_const 2).sin.const_mul (2 * rr)) hne
  rw [hder.deriv]
  field_simp
  ring

/-- The cost of creating the dipole plus its coupling to the damped field equals the squared distance of the dipole from the induced dipole, divided by 2·al, plus the induction energy −2·al·gg²·qq²·cos²(th/2)/rr⁴. -/
theorem dipole_energy_completed_square (rr qq al gg px pz th : ℝ) (hrr : 0 < rr) (hqq : 0 < qq) (hal : 0 < al) (hgg : 0 < gg)
    (hth : 0 < th) :
    (px ^ 2 + pz ^ 2) / (2 * al) + 2 * gg * qq * cos (th / 2) * pz / rr ^ 2 = (px ^ 2 + (pz + 2 * al * gg * qq * cos (th / 2) / rr ^ 2) ^ 2) / (2 * al) - 2 * al * gg ^ 2 * qq ^ 2 * (cos (th / 2)) ^ 2 / rr ^ 4 := by
  field_simp
  ring

/-- With the other outer ion held in place and the dipole fixed at its induced value for the angle th, the tangential force on an outer ion is −1/rr times the derivative of its Coulomb and dipole-coupling energy with respect to ph. At ph = th/2 it equals qq²·cos(th/2)·(1 − λ·sin³(th/2))/(4·rr²·sin²(th/2)). -/
theorem tangential_force_at_fixed_dipole (rr qq al gg th : ℝ) (hrr : 0 < rr) (hqq : 0 < qq) (hal : 0 < al) (hgg : 0 < gg)
    (hth : 0 < th) (hne : 2 * rr * sin ((th / 2 + th / 2) / 2) ≠ 0)
    (hne1 : 4 * rr ^ 2 * (sin (th / 2)) ^ 2 ≠ 0) :
    (-deriv (fun ph ↦ qq ^ 2 / (2 * rr * sin ((ph + th / 2) / 2)) + gg * qq * ((-2) * al * gg * qq * cos (th / 2) / rr ^ 2) * cos ph / rr ^ 2) (th / 2)) / rr = qq ^ 2 * cos (th / 2) * (1 - 8 * al * gg ^ 2 * (sin (th / 2)) ^ 3 / rr ^ 3) / (4 * rr ^ 2 * (sin (th / 2)) ^ 2) := by
  have hder : HasDerivAt (fun ph ↦ qq ^ 2 / (2 * rr * sin ((ph + th / 2) / 2)) + gg * qq * ((-2) * al * gg * qq * cos (th / 2) / rr ^ 2) * cos ph / rr ^ 2) _ (th / 2) :=
    ((hasDerivAt_const _ (qq ^ 2)).fun_div ((((hasDerivAt_id' _).add_const (th / 2)).div_const 2).sin.const_mul (2 * rr)) (by positivity)).fun_add (((hasDerivAt_id' _).cos.const_mul (gg * qq * ((-2) * al * gg * qq * cos (th / 2) / rr ^ 2))).div_const (rr ^ 2))
  rw [hder.deriv]
  grind

/-- For the bridge energy with the dipole eliminated, −1/rr times the derivative with respect to th is the sum of the tangential Coulomb force qq²·cos(th/2)/(4·rr²·sin²(th/2)) and the tangential dipole force −2·al·gg²·qq²·sin(th/2)·cos(th/2)/rr⁵. -/
theorem energy_slope_gives_coulomb_plus_dipole_force (rr qq al gg th : ℝ) (hrr : 0 < rr) (hqq : 0 < qq) (hal : 0 < al) (hgg : 0 < gg)
    (hth : 0 < th) (hne : 2 * rr * sin (th / 2) ≠ 0)
    (hne1 : 4 * rr ^ 2 * (sin (th / 2)) ^ 2 ≠ 0) :
    (-deriv (fun th ↦ qq ^ 2 / (2 * rr * sin (th / 2)) - 2 * al * gg ^ 2 * qq ^ 2 * (cos (th / 2)) ^ 2 / rr ^ 4) th) / rr = qq ^ 2 * cos (th / 2) / (4 * rr ^ 2 * (sin (th / 2)) ^ 2) - 2 * al * gg ^ 2 * qq ^ 2 * sin (th / 2) * cos (th / 2) / rr ^ 5 := by
  have hder : HasDerivAt (fun th ↦ qq ^ 2 / (2 * rr * sin (th / 2)) - 2 * al * gg ^ 2 * qq ^ 2 * (cos (th / 2)) ^ 2 / rr ^ 4) _ th :=
    ((hasDerivAt_const _ (qq ^ 2)).fun_div (((hasDerivAt_id' _).div_const 2).sin.const_mul (2 * rr)) hne).fun_sub (((((hasDerivAt_id' _).div_const 2).cos.fun_pow 2).const_mul (2 * al * gg ^ 2 * qq ^ 2)).div_const (rr ^ 4))
  rw [hder.deriv]
  field_simp
  ring

/-- With λ = xx³, the difference f(1) − f(1/xx) equals (xx − 1)²(xx + 2)/2. For xx > 1 this is the energy, in units of E₀, needed to straighten the bridge from the bent shape with sin(th/2) = 1/xx. -/
theorem straightening_energy_factorisation (xx : ℝ) (hxx : 0 < xx) :
    1 / 1 - xx ^ 3 * (1 - 1 ^ 2) / 2 - (1 / (1 / xx) - xx ^ 3 * (1 - (1 / xx) ^ 2) / 2) = (xx - 1) ^ 2 * (xx + 2) / 2 := by
  field_simp
  ring

end PolarisationInducedBendingOfAnIonic
